import Mathlib

/-!
# Algebraic saturation in atomic layer etching when adsorption needs two free sites

In atomic layer etching, a constant-pressure gas pulse modifies an initially free surface; a removal step then takes off a fixed volume per modified site. Each diatomic molecule needs two neighbouring free sites, nothing desorbs, and all arrangements of adsorbed atoms are equally probable. On an infinite lattice the modified fraction θ then grows at the rate kk·(1 − θ)² (pair law), and the etch per cycle is Es·θ. For a reactant needing one site, the rate is kk·(1 − θ) (Langmuir law).

Ntot is the number of sites, u the free fraction, tt the pulse length, kk the initial growth rate of θ, x = kk·tt the dose, and Es the saturated etch per cycle. The residue ee is the fraction of sites left free after the pulse.
-/

open Real

namespace AlgebraicSaturationInAtomicLayerEtching

/-- With M = u·Ntot free sites, the probability M(M − 1)/(Ntot(Ntot − 1)) that both sites of a pair are free equals u² minus the finite-size correction u(1 − u)/(Ntot − 1). -/
theorem free_pair_probability_on_finite_lattice (u Ntot : ℝ) (hu : 0 < u) (hNtot : 0 < Ntot) (hne : Ntot * (Ntot - 1) ≠ 0)
    (hne1 : Ntot - 1 ≠ 0) :
    u * Ntot * (u * Ntot - 1) / (Ntot * (Ntot - 1)) = u ^ 2 - u * (1 - u) / (Ntot - 1) := by
  field_simp
  ring

/-- For positive pulse lengths, the modified fraction θ = kk·tt/(1 + kk·tt) satisfies the pair law: its derivative with respect to tt is kk·(1 − θ)². -/
theorem algebraic_coverage_satisfies_pair_law (kk tt : ℝ) (hkk : 0 < kk) (htt : 0 < tt) :
    deriv (fun tt ↦ kk * tt / (1 + kk * tt)) tt = kk * (1 - kk * tt / (1 + kk * tt)) ^ 2 := by
  have hder : HasDerivAt (fun tt ↦ kk * tt / (1 + kk * tt)) _ tt :=
    ((hasDerivAt_id' _).const_mul kk).fun_div (((hasDerivAt_id' _).const_mul kk).const_add 1) (by positivity)
  rw [hder.deriv]
  field_simp
  ring

/-- For positive pulse lengths, the modified fraction θ = 1 − exp(−kk·tt) satisfies the Langmuir law: its derivative with respect to tt is kk·(1 − θ). -/
theorem exponential_coverage_satisfies_langmuir_law (kk tt : ℝ) (hkk : 0 < kk) (htt : 0 < tt) :
    deriv (fun tt ↦ 1 - exp ((-kk) * tt)) tt = kk * (1 - (1 - exp ((-kk) * tt))) := by
  have hder : HasDerivAt (fun tt ↦ 1 - exp ((-kk) * tt)) _ tt :=
    ((hasDerivAt_id' _).const_mul (-kk)).exp.const_sub 1
  rw [hder.deriv]
  ring

/-- Doubling the dose x raises the pair-law modified fraction x/(1 + x) by the relative amount 1/(1 + 2x). -/
theorem relative_gain_from_doubling_dose (x : ℝ) (hx : 0 < x) :
    2 * x / (1 + 2 * x) / (x / (1 + x)) - 1 = 1 / (1 + 2 * x) := by
  field_simp
  ring

/-- At x = 1/ee − 1, the pair-law dose for the residue ee, the relative gain 1/(1 + 2x) from doubling the dose equals ee/(2 − ee). -/
theorem doubling_gain_in_terms_of_residue (ee : ℝ) (hee : 0 < ee) (hne : 1 + 2 * (1 / ee - 1) ≠ 0) (hne1 : 2 - ee ≠ 0) :
    1 / (1 + 2 * (1 / ee - 1)) = ee / (2 - ee) := by
  grind

/-- If the relative gain from doubling the dose is G = ee/(2 − ee), the residue ee before the doubling equals 2G/(1 + G). -/
theorem residue_from_doubling_gain (ee : ℝ) (hee : 0 < ee) (hne : 1 + ee / (2 - ee) ≠ 0) (hne1 : 2 - ee ≠ 0) :
    2 * (ee / (2 - ee)) / (1 + ee / (2 - ee)) = ee := by
  field_simp
  ring

/-- The reciprocal of the pair-law etch per cycle Es·kk·tt/(1 + kk·tt) is a straight line in 1/tt, with intercept 1/Es and slope 1/(Es·kk). -/
theorem reciprocal_etch_affine_in_reciprocal_pulse_length (kk tt Es : ℝ) (hkk : 0 < kk) (htt : 0 < tt) (hEs : 0 < Es) :
    1 / (Es * kk * tt / (1 + kk * tt)) = 1 / Es + 1 / (Es * kk * tt) := by
  field_simp
  ring

/-- Under the pair law, twice the reciprocal of the etch per cycle at dose 2x, minus its reciprocal at dose x, equals the reciprocal of the saturated etch per cycle Es. -/
theorem saturated_etch_from_two_doses (x Es : ℝ) (hx : 0 < x) (hEs : 0 < Es) :
    2 / (Es * 2 * x / (1 + 2 * x)) - 1 / (Es * x / (1 + x)) = 1 / Es := by
  field_simp
  ring

end AlgebraicSaturationInAtomicLayerEtching
